import Mathlib

/-!
# Proton release in the adsorption of Fe³⁺ on silica: two site models

Fe³⁺ adsorbs at equilibrium on independent silica sites, without electrostatic factors. Bare ≡SiOH forms ≡SiOFe²⁺ (releasing one proton, constant k1) or ≡SiOFeOH⁺ (releasing two, constant k2). aH and aM are the activities of H⁺ and free Fe³⁺; log is the natural logarithm.

In the three-state model, every site can form either complex. Its grand partition function is Xi = 1+aM·Bs, with binding constant Bs = k1/aH+k2/aH². The iron coverage qM and proton excess qH per site (counted from ≡SiOH) are the derivatives of log(Xi) with respect to log(aM) and log(aH); ns denotes (k1·aH+2·k2)/(k1·aH+k2).

In the separate-site model, each complex has its own half of the sites, with statistical weights u1 = 2·k1·aM/aH, u2 = 2·k2·aM/aH² and occupancies t1, t2. The iron coverage gM and proton excess gH per site are the corresponding derivatives of [log(1+u1)+log(1+u2)]/2.
-/

open Real

namespace ProtonReleaseInTheAdsorptionOf

/-- In the three-state model, the iron coverage follows the Langmuir isotherm qM = aM·Bs/(1 + aM·Bs), with the pH-dependent binding constant Bs. -/
theorem three_state_coverage_is_langmuir (aH aM k1 k2 Bs qM : ℝ) (haH : 0 < aH) (haM : 0 < aM) (hk1 : 0 < k1) (hk2 : 0 < k2)
    (eBs : Bs = k1 / aH + k2 / aH ^ 2)
    (eqM : qM = aM * deriv (fun aM ↦ log (1 + k1 * aM / aH + k2 * aM / aH ^ 2)) aM) :
    qM = aM * Bs / (1 + aM * Bs) := by
  subst eqM eBs
  have hder : HasDerivAt (fun aM ↦ log (1 + k1 * aM / aH + k2 * aM / aH ^ 2)) _ aM :=
    (((((hasDerivAt_id' _).const_mul k1).div_const aH).const_add 1).fun_add (((hasDerivAt_id' _).const_mul k2).div_const (aH ^ 2))).log (by positivity)
  rw [hder.deriv]
  ring

/-- In the three-state model, the proton excess per site is the sum of the statistical weights of the two complexes, multiplied by their proton excesses −1 and −2, divided by Xi. -/
theorem three_state_proton_excess_is_weighted_mean (aH aM k1 k2 Xi qH : ℝ) (haH : 0 < aH) (haM : 0 < aM) (hk1 : 0 < k1) (hk2 : 0 < k2)
    (eXi : Xi = 1 + k1 * aM / aH + k2 * aM / aH ^ 2)
    (eqH : qH = aH * deriv (fun aH ↦ log (1 + k1 * aM / aH + k2 * aM / aH ^ 2)) aH) :
    qH = (-(k1 * aM / aH + 2 * k2 * aM / aH ^ 2)) / Xi := by
  subst eqH eXi
  have hder : HasDerivAt (fun aH ↦ log (1 + k1 * aM / aH + k2 * aM / aH ^ 2)) _ aH :=
    ((((hasDerivAt_const _ (k1 * aM)).fun_div (hasDerivAt_id' _) (by positivity)).const_add 1).fun_add ((hasDerivAt_const _ (k2 * aM)).fun_div ((hasDerivAt_id' _).fun_pow 2) (by positivity))).log (by positivity)
  rw [hder.deriv]
  field_simp
  ring

/-- In the three-state model, qH = −ns·qM: the number of protons released per bound iron ion is ns, which does not depend on the iron activity. -/
theorem three_state_proton_excess_proportional_to_coverage (aH aM k1 k2 ns qH qM : ℝ) (haH : 0 < aH) (haM : 0 < aM) (hk1 : 0 < k1) (hk2 : 0 < k2)
    (ens : ns = (k1 * aH + 2 * k2) / (k1 * aH + k2))
    (eqH : qH = aH * deriv (fun aH ↦ log (1 + k1 * aM / aH + k2 * aM / aH ^ 2)) aH)
    (eqM : qM = aM * deriv (fun aM ↦ log (1 + k1 * aM / aH + k2 * aM / aH ^ 2)) aM) :
    qH = (-ns) * qM := by
  subst eqM eqH ens
  have hder1 : HasDerivAt (fun aH ↦ log (1 + k1 * aM / aH + k2 * aM / aH ^ 2)) _ aH :=
    ((((hasDerivAt_const _ (k1 * aM)).fun_div (hasDerivAt_id' _) (by positivity)).const_add 1).fun_add ((hasDerivAt_const _ (k2 * aM)).fun_div ((hasDerivAt_id' _).fun_pow 2) (by positivity))).log (by positivity)
  have hder2 : HasDerivAt (fun aM ↦ log (1 + k1 * aM / aH + k2 * aM / aH ^ 2)) _ aM :=
    (((((hasDerivAt_id' _).const_mul k1).div_const aH).const_add 1).fun_add (((hasDerivAt_id' _).const_mul k2).div_const (aH ^ 2))).log (by positivity)
  rw [hder1.deriv, hder2.deriv]
  field_simp
  ring

/-- The proton release ns equals 1 plus (k2/aH²)/Bs, the fraction of the bound iron that is in the hydroxo complex ≡SiOFeOH⁺. -/
theorem proton_release_eq_one_add_hydroxo_fraction (aH k1 k2 Bs ns : ℝ) (haH : 0 < aH) (hk1 : 0 < k1) (hk2 : 0 < k2)
    (eBs : Bs = k1 / aH + k2 / aH ^ 2) (ens : ns = (k1 * aH + 2 * k2) / (k1 * aH + k2)) :
    ns = 1 + k2 / aH ^ 2 / Bs := by
  subst ens eBs
  field_simp
  ring

/-- At the proton activity aH = k2/k1, the expression for the proton release ns equals 3/2. -/
theorem proton_release_eq_three_halves_at_crossover (k1 k2 : ℝ) (hk1 : 0 < k1) (hk2 : 0 < k2) :
    (k1 * (k2 / k1) + 2 * k2) / (k1 * (k2 / k1) + k2) = 3 / 2 := by
  field_simp
  ring

/-- In the separate-site model, the iron coverage is the mean (t1 + t2)/2 of the occupancies of the two kinds of site. -/
theorem separate_site_coverage_is_mean_occupancy (aH aM k1 k2 gM u1 t1 u2 t2 : ℝ) (haH : 0 < aH) (haM : 0 < aM) (hk1 : 0 < k1)
    (hk2 : 0 < k2)
    (egM : gM = aM * deriv (fun aM ↦ (log (1 + 2 * k1 * aM / aH) + log (1 + 2 * k2 * aM / aH ^ 2)) / 2) aM)
    (eu1 : u1 = 2 * k1 * aM / aH) (et1 : t1 = u1 / (1 + u1))
    (eu2 : u2 = 2 * k2 * aM / aH ^ 2) (et2 : t2 = u2 / (1 + u2)) :
    gM = (t1 + t2) / 2 := by
  subst et2 eu2 et1 eu1 egM
  have hder : HasDerivAt (fun aM ↦ (log (1 + 2 * k1 * aM / aH) + log (1 + 2 * k2 * aM / aH ^ 2)) / 2) _ aM :=
    ((((((hasDerivAt_id' _).const_mul (2 * k1)).div_const aH).const_add 1).log (by positivity)).fun_add (((((hasDerivAt_id' _).const_mul (2 * k2)).div_const (aH ^ 2)).const_add 1).log (by positivity))).div_const 2
  rw [hder.deriv]
  ring

/-- In the separate-site model, the proton excess per site is −(t1 + 2·t2)/2. -/
theorem separate_site_proton_excess_from_occupancies (aH aM k1 k2 gH u1 t1 u2 t2 : ℝ) (haH : 0 < aH) (haM : 0 < aM) (hk1 : 0 < k1)
    (hk2 : 0 < k2)
    (egH : gH = aH * deriv (fun aH ↦ (log (1 + 2 * k1 * aM / aH) + log (1 + 2 * k2 * aM / aH ^ 2)) / 2) aH)
    (eu1 : u1 = 2 * k1 * aM / aH) (et1 : t1 = u1 / (1 + u1))
    (eu2 : u2 = 2 * k2 * aM / aH ^ 2) (et2 : t2 = u2 / (1 + u2)) :
    gH = (-(t1 + 2 * t2)) / 2 := by
  subst et2 eu2 et1 eu1 egH
  have hder : HasDerivAt (fun aH ↦ (log (1 + 2 * k1 * aM / aH) + log (1 + 2 * k2 * aM / aH ^ 2)) / 2) _ aH :=
    (((((hasDerivAt_const _ (2 * k1 * aM)).fun_div (hasDerivAt_id' _) (by positivity)).const_add 1).log (by positivity)).fun_add ((((hasDerivAt_const _ (2 * k2 * aM)).fun_div ((hasDerivAt_id' _).fun_pow 2) (by positivity)).const_add 1).log (by positivity))).div_const 2
  rw [hder.deriv]
  field_simp
  ring

/-- At the proton activity aH = k2/k1, the separate-site model and the three-state model give the same iron coverage for every positive iron activity. -/
theorem isotherms_of_both_models_agree_at_crossover (aM k1 k2 : ℝ) (haM : 0 < aM) (hk1 : 0 < k1) (hk2 : 0 < k2) :
    aM * deriv (fun aM ↦ (log (1 + 2 * k1 * aM / (k2 / k1)) + log (1 + 2 * k2 * aM / (k2 / k1) ^ 2)) / 2) aM = aM * deriv (fun aM ↦ log (1 + k1 * aM / (k2 / k1) + k2 * aM / (k2 / k1) ^ 2)) aM := by
  have hder1 : HasDerivAt (fun aM ↦ (log (1 + 2 * k1 * aM / (k2 / k1)) + log (1 + 2 * k2 * aM / (k2 / k1) ^ 2)) / 2) _ aM :=
    ((((((hasDerivAt_id' _).const_mul (2 * k1)).div_const (k2 / k1)).const_add 1).log (by positivity)).fun_add (((((hasDerivAt_id' _).const_mul (2 * k2)).div_const ((k2 / k1) ^ 2)).const_add 1).log (by positivity))).div_const 2
  have hder2 : HasDerivAt (fun aM ↦ log (1 + k1 * aM / (k2 / k1) + k2 * aM / (k2 / k1) ^ 2)) _ aM :=
    (((((hasDerivAt_id' _).const_mul k1).div_const (k2 / k1)).const_add 1).fun_add (((hasDerivAt_id' _).const_mul k2).div_const ((k2 / k1) ^ 2))).log (by positivity)
  rw [hder1.deriv, hder2.deriv]
  field_simp
  ring

end ProtonReleaseInTheAdsorptionOf
